import Mathlib

/-!
# Steady diffusion of nitrogen radicals through an oxide with recombination

Nitrogen radicals diffuse through a uniform oxide on silicon carbide, recombine with constant lifetime τ, and are bound at the interface at a rate proportional to their local concentration. Xs is the oxide thickness, x the depth, Ds the diffusivity, Ls = √(Ds·τ) the diffusion length, ks the interface reaction coefficient, and cs the fixed concentration just inside the free surface; all are positive. With a = Xs/Ls and β = ks·Ls/Ds, dens denotes cosh(a) + β·sinh(a). The steady concentration profile is taken as

c(x) = cs·[cosh((Xs−x)/Ls) + β·sinh((Xs−x)/Ls)]/dens.

By Fick's law, flux = −Ds·dc/dx is the flux at depth x, positive towards the interface. Jins is the net inflow at the free surface, and Js = ks·cs/dens is the steady reaction flux at the interface.
-/

open Real

namespace SteadyDiffusionOfNitrogenRadicalsThrough

/-- At the free surface, x = 0, the steady profile takes the prescribed concentration cs. -/
theorem steady_profile_meets_surface_condition (Xs Ls Ds ks cs : ℝ) (hXs : 0 < Xs) (hLs : 0 < Ls) (hDs : 0 < Ds) (hks : 0 < ks)
    (hcs : 0 < cs) :
    cs * (cosh ((Xs - 0) / Ls) + ks * Ls / Ds * sinh ((Xs - 0) / Ls)) / (cosh (Xs / Ls) + ks * Ls / Ds * sinh (Xs / Ls)) = cs := by
  field_simp
  ring

/-- At the interface, x = Xs, the diffusive flux −Ds·dc/dx of the steady profile equals the binding rate per unit area, ks·c(Xs). -/
theorem steady_profile_meets_interface_condition (Xs Ls Ds ks cs : ℝ) (hXs : 0 < Xs) (hLs : 0 < Ls) (hDs : 0 < Ds) (hks : 0 < ks)
    (hcs : 0 < cs) :
    (-Ds) * deriv (fun x ↦ cs * (cosh ((Xs - x) / Ls) + ks * Ls / Ds * sinh ((Xs - x) / Ls)) / (cosh (Xs / Ls) + ks * Ls / Ds * sinh (Xs / Ls))) Xs = ks * (cs * (cosh ((Xs - Xs) / Ls) + ks * Ls / Ds * sinh ((Xs - Xs) / Ls)) / (cosh (Xs / Ls) + ks * Ls / Ds * sinh (Xs / Ls))) := by
  have hder : HasDerivAt (fun x ↦ cs * (cosh ((Xs - x) / Ls) + ks * Ls / Ds * sinh ((Xs - x) / Ls)) / (cosh (Xs / Ls) + ks * Ls / Ds * sinh (Xs / Ls))) _ Xs :=
    (((((hasDerivAt_id' _).const_sub Xs).div_const Ls).cosh.fun_add ((((hasDerivAt_id' _).const_sub Xs).div_const Ls).sinh.const_mul (ks * Ls / Ds))).const_mul cs).div_const (cosh (Xs / Ls) + ks * Ls / Ds * sinh (Xs / Ls))
  rw [hder.deriv]
  simp only [Real.sinh_eq, Real.cosh_eq, Real.tanh_eq_sinh_div_cosh]
  field_simp
  ring

/-- The diffusive flux of the steady profile at depth x is (Ds/Ls)·(cs/dens)·[sinh((Xs−x)/Ls) + β·cosh((Xs−x)/Ls)]. -/
theorem steady_diffusive_flux_at_depth (x Xs Ls Ds ks cs dens flux : ℝ) (hx : 0 < x) (hXs : 0 < Xs) (hLs : 0 < Ls)
    (hDs : 0 < Ds) (hks : 0 < ks) (hcs : 0 < cs)
    (edens : dens = cosh (Xs / Ls) + ks * Ls / Ds * sinh (Xs / Ls))
    (eflux : flux = (-Ds) * deriv (fun x ↦ cs * (cosh ((Xs - x) / Ls) + ks * Ls / Ds * sinh ((Xs - x) / Ls)) / (cosh (Xs / Ls) + ks * Ls / Ds * sinh (Xs / Ls))) x) :
    flux = Ds / Ls * cs / dens * (sinh ((Xs - x) / Ls) + ks * Ls / Ds * cosh ((Xs - x) / Ls)) := by
  subst eflux edens
  have hder : HasDerivAt (fun x ↦ cs * (cosh ((Xs - x) / Ls) + ks * Ls / Ds * sinh ((Xs - x) / Ls)) / (cosh (Xs / Ls) + ks * Ls / Ds * sinh (Xs / Ls))) _ x :=
    (((((hasDerivAt_id' _).const_sub Xs).div_const Ls).cosh.fun_add ((((hasDerivAt_id' _).const_sub Xs).div_const Ls).sinh.const_mul (ks * Ls / Ds))).const_mul cs).div_const (cosh (Xs / Ls) + ks * Ls / Ds * sinh (Xs / Ls))
  rw [hder.deriv]
  ring

/-- The diffusive flux of the steady profile at the free surface equals Jins = (Ds/Ls)·(cs/dens)·[sinh(a) + β·cosh(a)]. -/
theorem steady_inflow_at_free_surface (Xs Ls Ds ks cs dens Jins : ℝ) (hXs : 0 < Xs) (hLs : 0 < Ls) (hDs : 0 < Ds)
    (hks : 0 < ks) (hcs : 0 < cs)
    (edens : dens = cosh (Xs / Ls) + ks * Ls / Ds * sinh (Xs / Ls))
    (eJins : Jins = Ds / Ls * cs / dens * (sinh (Xs / Ls) + ks * Ls / Ds * cosh (Xs / Ls))) :
    (-Ds) * deriv (fun x ↦ cs * (cosh ((Xs - x) / Ls) + ks * Ls / Ds * sinh ((Xs - x) / Ls)) / (cosh (Xs / Ls) + ks * Ls / Ds * sinh (Xs / Ls))) 0 = Jins := by
  subst eJins edens
  have hder : HasDerivAt (fun x ↦ cs * (cosh ((Xs - x) / Ls) + ks * Ls / Ds * sinh ((Xs - x) / Ls)) / (cosh (Xs / Ls) + ks * Ls / Ds * sinh (Xs / Ls))) _ 0 :=
    (((((hasDerivAt_id' _).const_sub Xs).div_const Ls).cosh.fun_add ((((hasDerivAt_id' _).const_sub Xs).div_const Ls).sinh.const_mul (ks * Ls / Ds))).const_mul cs).div_const (cosh (Xs / Ls) + ks * Ls / Ds * sinh (Xs / Ls))
  rw [hder.deriv]
  ring

/-- The ratio cs/Js of surface concentration to steady interface flux is the sum of cosh(a)/ks and a term that does not contain the reaction coefficient, (Ls/Ds)·sinh(a). -/
theorem inverse_interface_flux_as_sum_of_two_terms (Xs Ls Ds ks cs dens Js : ℝ) (hXs : 0 < Xs) (hLs : 0 < Ls) (hDs : 0 < Ds) (hks : 0 < ks)
    (hcs : 0 < cs) (edens : dens = cosh (Xs / Ls) + ks * Ls / Ds * sinh (Xs / Ls))
    (eJs : Js = ks * cs / dens) :
    cs / Js = cosh (Xs / Ls) / ks + Ls / Ds * sinh (Xs / Ls) := by
  subst eJs edens
  field_simp

end SteadyDiffusionOfNitrogenRadicalsThrough
